import Mathlib

/-!
# Sampling error of the straggle and a channelling tail in ion implantation

A Monte Carlo implant run yields independent, identically distributed, equally weighted stopping depths with mean Rp (projected range) and standard deviation s (straggle). For three ions, y1, y2, y3 are the reduced depths (x − Rp)/s, x being each ion's depth. The sample variance S² of M depths uses the divisor M − 1. Its relative error is d = S²/s² − 1, so √(1 + d) − 1 = S/s − 1 is the relative error of the estimated straggle.

In a model of channelling, a switch equals 1 with probability p (the channelled fraction) and 0 otherwise. A channelled ion travels an independent, exponentially distributed extra depth of mean ls. The variable u is the argument of the moment generating function; for u < 1/ls, that of the exponential depth is 1/(1 − ls·u).
-/

open Real

namespace SamplingErrorOfTheStraggleAnd

/-- For three ions, the sample variance of the reduced depths minus 1 equals the average of yᵢ² − 1 minus 2/(3·2) times the sum of the products yᵢyⱼ over the three pairs i < j. -/
theorem variance_error_decomposition_three_ions (y1 y2 y3 : ℝ) :
    ((y1 - (y1 + y2 + y3) / 3) ^ 2 + (y2 - (y1 + y2 + y3) / 3) ^ 2 + (y3 - (y1 + y2 + y3) / 3) ^ 2) / 2 - 1 = (y1 ^ 2 - 1 + (y2 ^ 2 - 1) + (y3 ^ 2 - 1)) / 3 - 2 / (3 * 2) * (y1 * y2 + y1 * y3 + y2 * y3) := by
  ring

/-- For a positive relative error d of the variance, the relative error η = √(1 + d) − 1 of the straggle satisfies 2η + η² = d. -/
theorem variance_error_from_straggle_error (d : ℝ) (hd : 0 < d) :
    2 * (√(1 + d) - 1) + (√(1 + d) - 1) ^ 2 = d := by
  grind

/-- For a positive relative error d of the variance, the relative error √(1 + d) − 1 of the straggle equals d/(1 + √(1 + d)). -/
theorem straggle_error_as_quotient (d : ℝ) (hd : 0 < d) :
    √(1 + d) - 1 = d / (1 + √(1 + d)) := by
  grind

/-- For p > 0 with p(1 − p) ≠ 0, the kurtosis of the channelling switch, written as its fourth central moment p(1 − p)⁴ + (1 − p)p⁴ over the square of its variance p(1 − p), equals 1/(p(1 − p)) − 3. -/
theorem channelling_switch_kurtosis_simplified (p : ℝ) (hp : 0 < p) (hne : (p * (1 - p)) ^ 2 ≠ 0) (hne1 : p * (1 - p) ≠ 0) :
    (p * (1 - p) ^ 4 + (1 - p) * p ^ 4) / (p * (1 - p)) ^ 2 = 1 / (p * (1 - p)) - 3 := by
  grind

/-- For positive p and ls with 1 − ls·u ≠ 0, the expression 1 − p + p/(1 − ls·u) for the moment generating function of the extra depth, taken over unchannelled and channelled ions, equals (1 − (1 − p)·ls·u)/(1 − ls·u). -/
theorem tail_generating_function_as_single_fraction (u ls p : ℝ) (hls : 0 < ls) (hp : 0 < p) (hne : 1 - ls * u ≠ 0) :
    1 - p + p / (1 - ls * u) = (1 - (1 - p) * ls * u) / (1 - ls * u) := by
  field_simp
  ring

end SamplingErrorOfTheStraggleAnd
